import Mathlib

/-!
# Diffusion and recombination of oxygen atoms in a growing plasma oxide

Neutral O atoms diffuse through a planar oxide toward the silicon with constant coefficient Dv. At concentration Cv, the reaction O + O → O₂ occurs at kv·Cv² events per unit volume and time. The profile is quasi-steady. The interface is a perfect sink (Cv = 0) and receives the atom flux Jv.

Each event removes two atoms, so the balance is Dv·Cv″ = 2·kv·Cv², where primes are derivatives with respect to depth. Counting one atom per event gives the wrong balance Dv·Cv″ = kv·Cv². If the slope magnitude p = −Cv′ is written as a function of Cv, then Cv″ = p·dp/dCv; the derivatives in the theorems are with respect to Cv.

The reference concentration Cᵣ is defined by Cᵣ³ = 3·Jv²/(4·kv·Dv). Lv is the reference length Dv·Cᵣ/Jv, not the oxide thickness. All variables in the theorems are positive.
-/

open Real

namespace DiffusionAndRecombinationOfOxygenAtoms

/-- The slope magnitude p = √(Jv² + (2/3)·kv·Dv·Cv³)/Dv satisfies Dv·p·dp/dCv = kv·Cv². This is the wrong balance, which removes one atom per recombination event. -/
theorem slope_satisfies_miscounted_one_atom_balance (Cv Jv Dv kv : ℝ) (hCv : 0 < Cv) (hJv : 0 < Jv) (hDv : 0 < Dv) (hkv : 0 < kv) :
    Dv * (√(Jv ^ 2 + 2 * kv * Dv * Cv ^ 3 / 3) / Dv) * deriv (fun Cv ↦ √(Jv ^ 2 + 2 * kv * Dv * Cv ^ 3 / 3) / Dv) Cv = kv * Cv ^ 2 := by
  have hder : HasDerivAt (fun Cv ↦ √(Jv ^ 2 + 2 * kv * Dv * Cv ^ 3 / 3) / Dv) _ Cv :=
    ((((((hasDerivAt_id' _).fun_pow 3).const_mul (2 * kv * Dv)).div_const 3).const_add (Jv ^ 2)).sqrt (by positivity)).div_const Dv
  rw [hder.deriv]
  field_simp
  ring

/-- The slope magnitude p = √(Jv² + (4/3)·kv·Dv·Cv³)/Dv satisfies Dv·p·dp/dCv = 2·kv·Cv². This is the correct balance, which removes two atoms per recombination event. -/
theorem slope_satisfies_two_atom_balance (Cv Jv Dv kv : ℝ) (hCv : 0 < Cv) (hJv : 0 < Jv) (hDv : 0 < Dv) (hkv : 0 < kv) :
    Dv * (√(Jv ^ 2 + 4 * kv * Dv * Cv ^ 3 / 3) / Dv) * deriv (fun Cv ↦ √(Jv ^ 2 + 4 * kv * Dv * Cv ^ 3 / 3) / Dv) Cv = 2 * kv * Cv ^ 2 := by
  have hder : HasDerivAt (fun Cv ↦ √(Jv ^ 2 + 4 * kv * Dv * Cv ^ 3 / 3) / Dv) _ Cv :=
    ((((((hasDerivAt_id' _).fun_pow 3).const_mul (4 * kv * Dv)).div_const 3).const_add (Jv ^ 2)).sqrt (by positivity)).div_const Dv
  rw [hder.deriv]
  field_simp
  ring

/-- The reference concentration Cᵣ = 3·Dv/(4·kv·Lv²) and the interface flux Jv = 3·Dv²/(4·kv·Lv³) satisfy the defining relation Cᵣ³ = 3·Jv²/(4·kv·Dv). -/
theorem concentration_and_flux_satisfy_reference_concentration_relation (Dv kv Lv : ℝ) (hDv : 0 < Dv) (hkv : 0 < kv) (hLv : 0 < Lv) :
    (3 * Dv / (4 * kv * Lv ^ 2)) ^ 3 = 3 * (3 * Dv ^ 2 / (4 * kv * Lv ^ 3)) ^ 2 / (4 * kv * Dv) := by
  field_simp

/-- For the reference concentration Cᵣ = 3·Dv/(4·kv·Lv²) and the interface flux Jv = 3·Dv²/(4·kv·Lv³), the ratio Dv·Cᵣ/Jv equals the reference length Lv. -/
theorem concentration_and_flux_recover_reference_length (Dv kv Lv : ℝ) (hDv : 0 < Dv) (hkv : 0 < kv) (hLv : 0 < Lv) :
    Dv * (3 * Dv / (4 * kv * Lv ^ 2)) / (3 * Dv ^ 2 / (4 * kv * Lv ^ 3)) = Lv := by
  field_simp

end DiffusionAndRecombinationOfOxygenAtoms
